import Mathlib

/-!
# Electron scattering in a thin metal film with unlike faces

A metal film fills the space between its lower face at height z = 0 and its upper face at z = D. A weak uniform electric field along the film drives free, degenerate electrons with relaxation time tau. The speed normal to the film is v = |v_z|. The deviation of the distribution function from equilibrium is gup for upward and gdn for downward electrons; G is its bulk value. A is the missing fraction of G as electrons leave a face, called a at the lower face and b at the upper face. The upper face reflects a fraction p of the electrons specularly, the lower face a fraction q, and s is the mean of p and q. The other electrons return diffusely, without deviation from equilibrium. X = exp(−D/(v·tau)) is the attenuation over one crossing of the film.
-/

open Real

namespace ElectronScatteringInAThinMetal

/-- For upward electrons, the bulk deviation reduced by a term that decays exponentially from the lower face satisfies the steady linearised Boltzmann equation. -/
theorem upward_deviation_solves_boltzmann_equation (z v tau G A gup : ℝ) (hz : 0 < z) (hv : 0 < v) (htau : 0 < tau) (hG : 0 < G)
    (hA : 0 < A) (egup : gup = G * (1 - A * exp ((-z) / (v * tau)))) :
    v * deriv (fun z ↦ G * (1 - A * exp ((-z) / (v * tau)))) z + gup / tau = G / tau := by
  subst egup
  have hder : HasDerivAt (fun z ↦ G * (1 - A * exp ((-z) / (v * tau)))) _ z :=
    ((((hasDerivAt_id' _).fun_neg.div_const (v * tau)).exp.const_mul A).const_sub 1).const_mul G
  rw [hder.deriv]
  field_simp
  ring

/-- For downward electrons, the bulk deviation reduced by a term that decays exponentially from the upper face satisfies the steady linearised Boltzmann equation. -/
theorem downward_deviation_solves_boltzmann_equation (z v tau G A D gdn : ℝ) (hz : 0 < z) (hv : 0 < v) (htau : 0 < tau) (hG : 0 < G)
    (hA : 0 < A) (hD : 0 < D) (egdn : gdn = G * (1 - A * exp ((-(D - z)) / (v * tau)))) :
    (-v) * deriv (fun z ↦ G * (1 - A * exp ((-(D - z)) / (v * tau)))) z + gdn / tau = G / tau := by
  subst egdn
  have hder : HasDerivAt (fun z ↦ G * (1 - A * exp ((-(D - z)) / (v * tau)))) _ z :=
    (((((hasDerivAt_id' _).const_sub D).fun_neg.div_const (v * tau)).exp.const_mul A).const_sub 1).const_mul G
  rw [hder.deriv]
  field_simp
  ring

/-- Adding the given expressions for the missing fractions a and b at the two faces yields a single fraction in p, q and the attenuation X. -/
theorem sum_of_missing_fractions_for_unlike_faces (p q X a b : ℝ) (hp : 0 < p) (hq : 0 < q) (hX : 0 < X) (hne : 1 - p * q * X ^ 2 ≠ 0)
    (ea : a = (1 - q + q * (1 - p) * X) / (1 - p * q * X ^ 2))
    (eb : b = (1 - p + p * (1 - q) * X) / (1 - p * q * X ^ 2)) :
    a + b = (2 - p - q + (p + q - 2 * p * q) * X) / (1 - p * q * X ^ 2) := by
  subst eb ea
  ring

/-- When both faces have the specularity p, the sum of the two missing fractions reduces to 2(1 − p)/(1 − pX). -/
theorem sum_of_missing_fractions_for_equal_faces (p X : ℝ) (hp : 0 < p) (hX : 0 < X) (hne : 1 - p * p * X ^ 2 ≠ 0) (hne1 : 1 - p * X ≠ 0) :
    (1 - p + p * (1 - p) * X) / (1 - p * p * X ^ 2) + (1 - p + p * (1 - p) * X) / (1 - p * p * X ^ 2) = 2 * (1 - p) / (1 - p * X) := by
  grind

/-- The sum a + b for faces with specularities p and q, minus its value for two equal faces with the mean specularity s, equals an expression proportional to (p − q)². -/
theorem unlike_faces_minus_equal_faces_of_mean_specularity (p q X a b s : ℝ) (hp : 0 < p) (hq : 0 < q) (hX : 0 < X) (hne : 1 - p * q * X ^ 2 ≠ 0)
    (hne1 : 1 - s * X ≠ 0) (hne2 : 2 * (1 - p * q * X ^ 2) * (1 - s * X) ≠ 0)
    (ea : a = (1 - q + q * (1 - p) * X) / (1 - p * q * X ^ 2))
    (eb : b = (1 - p + p * (1 - q) * X) / (1 - p * q * X ^ 2)) (es : s = (p + q) / 2) :
    a + b - 2 * (1 - s) / (1 - s * X) = (p - q) ^ 2 * X * (1 - X) / (2 * (1 - p * q * X ^ 2) * (1 - s * X)) := by
  subst es eb ea
  grind

/-- For a fully diffuse lower face, the factor (1 − X)(2 − p + pX) splits into a term with the attenuation X of one crossing, weighted by 1 − p, and a term with the attenuation X² of two crossings, weighted by p. -/
theorem one_diffuse_face_splits_into_single_and_double_crossing (p X : ℝ) (hp : 0 < p) (hX : 0 < X) :
    (1 - X) * (2 - p + p * X) = 2 * (1 - p) * (1 - X) + p * (1 - X ^ 2) := by
  ring

end ElectronScatteringInAThinMetal
